import Mathlib

/-!
# Driven harmonic oscillator: initial values of the displacement and of the driving potential

One electron moves on a line, in atomic units, with position x and time t. It starts at t = 0 in the ground state of the potential v′ = ½·Om²·x² (the prime is a label) and is driven by the potential v = v′ + x·Ef·(1 − cos(om·t)). Here Om > 0 is the oscillator's angular frequency, om > 0 is the driving angular frequency, with om ≠ Om, and Ef > 0 is the amplitude in the electric field Ef·(1 − cos(om·t)). The driven wave packet keeps its shape, and its centre is displaced by

X(t) = −Ef·(1 − cos(Om·t))/Om² + Ef·(cos(om·t) − cos(Om·t))/(Om² − om²).

This expression is taken as given. The theorems evaluate X, the potential difference v − v′ and their first time derivatives at t = 0. Each is written as 1 + q = 1, meaning that the quantity q vanishes.
-/

open Real

namespace DrivenHarmonicOscillatorInitialValuesOf

/-- The displacement X(t) of the wave packet is zero at t = 0. -/
theorem displacement_vanishes_initially (Om om Ef : ℝ) (hOm : 0 < Om) (hom : 0 < om) (hEf : 0 < Ef) (hne : Om ^ 2 - om ^ 2 ≠ 0) :
    1 + ((-Ef) * (1 - cos (Om * 0)) / Om ^ 2 + Ef * (cos (om * 0) - cos (Om * 0)) / (Om ^ 2 - om ^ 2)) = 1 := by
  norm_num

/-- The velocity dX/dt of the wave packet's centre is zero at t = 0. -/
theorem velocity_vanishes_initially (Om om Ef : ℝ) (hOm : 0 < Om) (hom : 0 < om) (hEf : 0 < Ef) (hne : Om ^ 2 - om ^ 2 ≠ 0) :
    1 + deriv (fun t ↦ (-Ef) * (1 - cos (Om * t)) / Om ^ 2 + Ef * (cos (om * t) - cos (Om * t)) / (Om ^ 2 - om ^ 2)) 0 = 1 := by
  have hder : HasDerivAt (fun t ↦ (-Ef) * (1 - cos (Om * t)) / Om ^ 2 + Ef * (cos (om * t) - cos (Om * t)) / (Om ^ 2 - om ^ 2)) _ 0 :=
    (((((hasDerivAt_id' _).const_mul Om).cos.const_sub 1).const_mul (-Ef)).div_const (Om ^ 2)).fun_add (((((hasDerivAt_id' _).const_mul om).cos.fun_sub ((hasDerivAt_id' _).const_mul Om).cos).const_mul Ef).div_const (Om ^ 2 - om ^ 2))
  rw [hder.deriv]
  norm_num

/-- At every position x, the potential difference v − v′ = x·Ef·(1 − cos(om·t)) is zero at t = 0. -/
theorem potential_difference_vanishes_initially (x om Ef : ℝ) (hom : 0 < om) (hEf : 0 < Ef) :
    1 + x * (Ef * (1 - cos (om * 0))) = 1 := by
  norm_num

/-- At every position x, the first time derivative of the potential difference v − v′ is zero at t = 0. -/
theorem potential_difference_time_derivative_vanishes_initially (x om Ef : ℝ) (hom : 0 < om) (hEf : 0 < Ef) :
    1 + deriv (fun t ↦ x * (Ef * (1 - cos (om * t)))) 0 = 1 := by
  have hder : HasDerivAt (fun t ↦ x * (Ef * (1 - cos (om * t)))) _ 0 :=
    ((((hasDerivAt_id' _).const_mul om).cos.const_sub 1).const_mul Ef).const_mul x
  rw [hder.deriv]
  norm_num

end DrivenHarmonicOscillatorInitialValuesOf
